import Mathlib

/-!
# The generalised oscillator: completing the square and the hyperboloid of coefficients

The classical generalised oscillator with coordinate q and momentum p has the Hamiltonian Hc = (Xs·q² + 2·Ys·q·p + Zs·p²)/2. Its real coefficients Xs, Ys, Zs are taken at one instant, with Zs > 0 and Xs·Zs − Ys² > 0, so that the orbits at fixed coefficients are ellipses. Its angular frequency is ws.

Two numbers fix the shape of an orbit: the shear s = Ys/Zs and the ratio r = ws/Zs > 0, which sets the aspect ratio of the unsheared ellipse. The theorems take as premises the resulting parametrisation Xs = Zs·(s² + r²), Ys = Zs·s and ws = Zs·r. The normalised coefficients are u0 = (Xs + Zs)/(2·ws), u1 = (Xs − Zs)/(2·ws) and u2 = Ys/ws. All quantities are real numbers, and the theorems are algebraic identities between them.
-/

open Real

namespace TheGeneralisedOscillatorCompletingTheSquare

/-- With the coefficients and the frequency parametrised by Zs, s and r, the determinant Xs·Zs − Ys² equals the squared frequency ws². -/
theorem coefficient_determinant_eq_frequency_sq (s r Zs Xs Ys ws : ℝ) (hr : 0 < r) (hZs : 0 < Zs) (eXs : Xs = Zs * (s ^ 2 + r ^ 2))
    (eYs : Ys = Zs * s) (ews : ws = Zs * r) :
    Xs * Zs - Ys ^ 2 = ws ^ 2 := by
  subst ews eYs eXs
  ring

/-- The classical Hamiltonian equals Zs·(P² + r²·q²)/2, where P = p + s·q is the sheared momentum. -/
theorem hamiltonian_completed_square (q p s r Zs Xs Ys Hc : ℝ) (hr : 0 < r) (hZs : 0 < Zs) (eXs : Xs = Zs * (s ^ 2 + r ^ 2))
    (eYs : Ys = Zs * s) (eHc : Hc = (Xs * q ^ 2 + 2 * Ys * q * p + Zs * p ^ 2) / 2) :
    Hc = Zs * ((p + s * q) ^ 2 + r ^ 2 * q ^ 2) / 2 := by
  subst eHc eYs eXs
  ring

/-- The normalised coefficients of the oscillator lie on the hyperboloid u0² − u1² − u2² = 1. -/
theorem normalised_coefficients_on_hyperboloid (s r Zs Xs ws u0 u1 Ys u2 : ℝ) (hr : 0 < r) (hZs : 0 < Zs)
    (eXs : Xs = Zs * (s ^ 2 + r ^ 2)) (ews : ws = Zs * r) (eu0 : u0 = (Xs + Zs) / (2 * ws))
    (eu1 : u1 = (Xs - Zs) / (2 * ws)) (eYs : Ys = Zs * s) (eu2 : u2 = Ys / ws) :
    u0 ^ 2 - u1 ^ 2 - u2 ^ 2 = 1 := by
  subst eu2 eYs eu1 eu0 ews eXs
  field_simp
  ring

end TheGeneralisedOscillatorCompletingTheSquare
